import Mathlib

/-!
# Growth of a reacted layer in an overcoat by acid diffusion and a front reaction

During a bake, acid from a resist line crosses the sidewall into an overcoat and is bound there irreversibly at a sharp front. The reacted layer between sidewall and front starts at zero thickness. The free acid concentration at the sidewall, hh, is constant and much smaller than nn, the number of acids bound per volume of overcoat. The free acid profile in the layer is taken as quasi-steady and linear. The front moves at kk times the free acid concentration at the front, and dd is the diffusivity of the acid in the reacted layer.

XX is a given layer thickness, and hfS is the free acid concentration at the front for that thickness. tt is the time since the start of the bake, and XS is the layer thickness at time tt, given by a closed formula.
-/

open Real

namespace GrowthOfAReactedLayerIn

/-- With the front concentration hfS = hh / (1 + nn·kk·XX/dd), the diffusive flux of acid through the reacted layer equals the rate per area at which the moving front binds acid. -/
theorem diffusive_flux_eq_uptake_at_front (XX hh nn kk dd hfS : ℝ) (hXX : 0 < XX) (hhh : 0 < hh) (hnn : 0 < nn) (hkk : 0 < kk)
    (hdd : 0 < dd) (ehfS : hfS = hh / (1 + nn * kk * XX / dd)) :
    dd * (hh - hfS) / XX = nn * kk * hfS := by
  subst ehfS
  field_simp
  ring

/-- The time derivative of the closed formula for the layer thickness equals the front speed kk·hh / (1 + nn·kk·XS/dd) at the thickness XS reached at that time. -/
theorem deriv_layer_thickness_eq_front_speed (tt hh nn kk dd XS : ℝ) (htt : 0 < tt) (hhh : 0 < hh) (hnn : 0 < nn) (hkk : 0 < kk)
    (hdd : 0 < dd) (hne : 1 + nn * kk * XS / dd ≠ 0)
    (eXS : XS = dd / (nn * kk) * (√(1 + 2 * nn * kk ^ 2 * hh * tt / dd) - 1)) :
    deriv (fun tt ↦ dd / (nn * kk) * (√(1 + 2 * nn * kk ^ 2 * hh * tt / dd) - 1)) tt = kk * hh / (1 + nn * kk * XS / dd) := by
  subst eXS
  have hder : HasDerivAt (fun tt ↦ dd / (nn * kk) * (√(1 + 2 * nn * kk ^ 2 * hh * tt / dd) - 1)) _ tt :=
    ((((((hasDerivAt_id' _).const_mul (2 * nn * kk ^ 2 * hh)).div_const dd).const_add 1).sqrt (by positivity)).sub_const 1).const_mul (dd / (nn * kk))
  rw [hder.deriv]
  grind

end GrowthOfAReactedLayerIn
